import Mathlib

/-!
# A band coupled to local side levels: level weights, ring conductivity and quasiparticle weight

Each orbital of a tight-binding band couples with strength Vs to its own side level at energy Ds. The equilibrium self-energy is Vs²/(x−Ds), with frequency x measured from the Fermi level (ħ=1). Each momentum has a two-level Hamiltonian with diagonal entries xi (band energy minus chemical potential) and Ds, and off-diagonal entry Vs. Its levels are (xi+Ds∓Rs)/2, with splitting Rs=√((xi−Ds)²+4Vs²). Zlo and Zup are the weights of the lower and upper level on the band orbital.

The conductivity theorem concerns a three-site ring at zero temperature and zero chemical potential, with Ds=1, Vs=2 and unit hopping and lattice spacing. Its Kubo conductivity at frequency z is proportional to i(W+Pvv)/z. The total optical weight W=1/5 and the current-current bubble Pvv=4/(z²−16) are taken as given.
-/

open Real

namespace ABandCoupledToLocalSide

/-- The product of the weights of the upper and lower level on the band orbital is Vs²/Rs². -/
theorem product_of_level_weights (xi Vs Ds Rs Zlo Zup : ℝ) (hVs : 0 < Vs) (hDs : 0 < Ds) (hne : Rs ≠ 0)
    (hne1 : Rs ^ 2 ≠ 0) (eRs : Rs = √((xi - Ds) ^ 2 + 4 * Vs ^ 2))
    (eZlo : Zlo = (1 - (xi - Ds) / Rs) / 2) (eZup : Zup = (1 + (xi - Ds) / Rs) / 2) :
    Zup * Zlo = Vs ^ 2 / Rs ^ 2 := by
  subst eZup eZlo eRs
  grind

/-- The derivative of the lower level's energy with respect to xi equals its weight Zlo on the band orbital. -/
theorem deriv_lower_level_eq_lower_weight (xi Vs Ds Rs Zlo : ℝ) (hVs : 0 < Vs) (hDs : 0 < Ds) (hne : Rs ≠ 0)
    (eRs : Rs = √((xi - Ds) ^ 2 + 4 * Vs ^ 2)) (eZlo : Zlo = (1 - (xi - Ds) / Rs) / 2) :
    deriv (fun xi ↦ (xi + Ds - √((xi - Ds) ^ 2 + 4 * Vs ^ 2)) / 2) xi = Zlo := by
  subst eZlo eRs
  have hder : HasDerivAt (fun xi ↦ (xi + Ds - √((xi - Ds) ^ 2 + 4 * Vs ^ 2)) / 2) _ xi :=
    (((hasDerivAt_id' _).add_const Ds).fun_sub (((((hasDerivAt_id' _).sub_const Ds).fun_pow 2).add_const (4 * Vs ^ 2)).sqrt (by positivity))).div_const 2
  rw [hder.deriv]
  ring

/-- The derivative of the upper level's energy with respect to xi equals its weight Zup on the band orbital. -/
theorem deriv_upper_level_eq_upper_weight (xi Vs Ds Rs Zup : ℝ) (hVs : 0 < Vs) (hDs : 0 < Ds) (hne : Rs ≠ 0)
    (eRs : Rs = √((xi - Ds) ^ 2 + 4 * Vs ^ 2)) (eZup : Zup = (1 + (xi - Ds) / Rs) / 2) :
    deriv (fun xi ↦ (xi + Ds + √((xi - Ds) ^ 2 + 4 * Vs ^ 2)) / 2) xi = Zup := by
  subst eZup eRs
  have hder : HasDerivAt (fun xi ↦ (xi + Ds + √((xi - Ds) ^ 2 + 4 * Vs ^ 2)) / 2) _ xi :=
    (((hasDerivAt_id' _).add_const Ds).fun_add (((((hasDerivAt_id' _).sub_const Ds).fun_pow 2).add_const (4 * Vs ^ 2)).sqrt (by positivity))).div_const 2
  rw [hder.deriv]
  ring

/-- The derivative with respect to xi of the lower level's weight on the band orbital is −2Vs²/Rs³. -/
theorem deriv_lower_level_weight (xi Vs Ds Rs : ℝ) (hVs : 0 < Vs) (hDs : 0 < Ds) (hne : √((xi - Ds) ^ 2 + 4 * Vs ^ 2) ≠ 0)
    (hne1 : Rs ^ 3 ≠ 0) (eRs : Rs = √((xi - Ds) ^ 2 + 4 * Vs ^ 2)) :
    deriv (fun xi ↦ (1 - (xi - Ds) / √((xi - Ds) ^ 2 + 4 * Vs ^ 2)) / 2) xi = (-2) * Vs ^ 2 / Rs ^ 3 := by
  subst eRs
  have hder : HasDerivAt (fun xi ↦ (1 - (xi - Ds) / √((xi - Ds) ^ 2 + 4 * Vs ^ 2)) / 2) _ xi :=
    ((((hasDerivAt_id' _).sub_const Ds).fun_div (((((hasDerivAt_id' _).sub_const Ds).fun_pow 2).add_const (4 * Vs ^ 2)).sqrt (by positivity)) hne).const_sub 1).div_const 2
  rw [hder.deriv]
  field_simp
  rw [Real.sq_sqrt (by positivity)]
  ring

/-- For real frequency z > 0 with z ≠ 4, the Kubo expression (1/5 + Pvv)/z of the three-site ring splits into partial fractions with coefficient 1/8 at each of the poles z = ±4 and coefficient −1/20 at the pole z = 0. -/
theorem ring_kubo_expression_partial_fractions (z Pvv : ℝ) (hz : 0 < z) (hne : z ^ 2 - 16 ≠ 0) (hne1 : z - 4 ≠ 0)
    (ePvv : Pvv = 4 / (z ^ 2 - 16)) :
    (1 / 5 + Pvv) / z = 1 / 8 / (z - 4) + 1 / 8 / (z + 4) - 1 / 20 / z := by
  subst ePvv
  field_simp
  ring

/-- For the self-energy Σ(x) = Vs²/(x − Ds), the quasiparticle weight 1/(1 − Σ′(0)) equals Ds²/(Ds² + Vs²). -/
theorem quasiparticle_weight_of_side_level_self_energy (Vs Ds : ℝ) (hVs : 0 < Vs) (hDs : 0 < Ds)
    (hne : 1 - deriv (fun x ↦ Vs ^ 2 / (x - Ds)) 0 ≠ 0) (hne1 : 0 - Ds ≠ 0) :
    1 / (1 - deriv (fun x ↦ Vs ^ 2 / (x - Ds)) 0) = Ds ^ 2 / (Ds ^ 2 + Vs ^ 2) := by
  have hder : HasDerivAt (fun x ↦ Vs ^ 2 / (x - Ds)) _ 0 :=
    (hasDerivAt_const _ (Vs ^ 2)).fun_div ((hasDerivAt_id' _).sub_const Ds) (by positivity)
  rw [hder.deriv]
  grind

end ABandCoupledToLocalSide
